import Mathlib

/-!
# Supply voltage of minimum heat in a subthreshold circuit: three derivatives

A circuit with total load capacitance C and supply voltage V cycles at its critical-path delay. Its heat per operation is CV²(a + b·I_off/I_on), where a is the mean number of chargings per gate and operation, b is half the number of critical-path gates, and I_off and I_on are the saturated off- and on-currents. Let x = V/u, with u = nk_BT/q (slope factor n, temperature T, elementary charge q).

An exponential current law gives the heat Cu²·x²(a + b·exp(−x)). Its stationary points with x > 0 satisfy b/a = 2exp(x)/(x−2); one with x > 3 is a local minimum. For a current proportional to ln²(1 + exp((V_G−V_t)/(2u))), with gate voltage V_G and threshold V_t, this minimum shifts. To first order in exp(−V_t/(2u)), the shift has the sign of B(x) = (x−4)exp(x/2)/2 − (x−2), evaluated at the unshifted minimum.
-/

open Real

namespace SupplyVoltageOfMinimumHeatIn

/-- For positive x, a and b, the heat per operation under the exponential current law, x²(a + b·exp(−x)) in units of Cu², has the derivative x(2a − b(x−2)exp(−x)) with respect to the scaled supply voltage x. -/
theorem deriv_scaled_heat_exponential_law (x a b : ℝ) (hx : 0 < x) (ha : 0 < a) (hb : 0 < b) :
    deriv (fun x ↦ x ^ 2 * (a + b * exp (-x))) x = x * (2 * a - b * (x - 2) * exp (-x)) := by
  have hder : HasDerivAt (fun x ↦ x ^ 2 * (a + b * exp (-x))) _ x :=
    ((hasDerivAt_id' _).fun_pow 2).fun_mul (((hasDerivAt_id' _).fun_neg.exp.const_mul b).const_add a)
  rw [hder.deriv]
  ring

/-- For x > 0, the factor B(x) = (x−4)exp(x/2)/2 − (x−2) in the first-order shift of the optimum voltage has the derivative (x−2)exp(x/2)/4 − 1 with respect to x. -/
theorem deriv_voltage_shift_sign_factor (x : ℝ) (hx : 0 < x) :
    deriv (fun x ↦ (x - 4) * exp (x / 2) / 2 - (x - 2)) x = (x - 2) * exp (x / 2) / 4 - 1 := by
  have hder : HasDerivAt (fun x ↦ (x - 4) * exp (x / 2) / 2 - (x - 2)) _ x :=
    ((((hasDerivAt_id' _).sub_const 4).fun_mul ((hasDerivAt_id' _).div_const 2).exp).div_const 2).fun_sub ((hasDerivAt_id' _).sub_const 2)
  rw [hder.deriv]
  ring

/-- For x > 0 and x ≠ 2, the expression 2exp(x)/(x−2), the ratio b/a at which the exponential-law heat is stationary at x, has the derivative 2exp(x)(x−3)/(x−2)² with respect to x. -/
theorem deriv_stationary_ratio_b_over_a (x : ℝ) (hx : 0 < x) (hne : x - 2 ≠ 0) (hne1 : (x - 2) ^ 2 ≠ 0) :
    deriv (fun x ↦ 2 * exp x / (x - 2)) x = 2 * exp x * (x - 3) / (x - 2) ^ 2 := by
  have hder : HasDerivAt (fun x ↦ 2 * exp x / (x - 2)) _ x :=
    ((hasDerivAt_id' _).exp.const_mul 2).fun_div ((hasDerivAt_id' _).sub_const 2) hne
  rw [hder.deriv]
  ring

end SupplyVoltageOfMinimumHeatIn
